import Mathlib

/-!
# Hard-sphere density functionals: bulk free energy, weighted densities of a shell, and Tarazona's kernel

Rosenfeld's hard-sphere excess free energy density (units kT, sphere radius 1) is n₂·p1/(4π) + (n₂²−nV²)·p2/(4π) + (n₂³−3n₂nV²)·p3/(24π). Here n₃, n₂, nV are the volume, surface and vector weighted densities, and p1, p2, p3 the first three derivatives of n₃+(1−n₃)ln(1−n₃). In bulk at packing fraction y, n₃=y, n₂=3y, nV=0 and the number density is 3y/(4π); fb is the excess free energy per particle.

For spheres of radius Rs centred uniformly on a shell of radius es<Rs, take, per unit occupation, at distance rs from the shell's centre (|rs−Rs|<es): n₃=(Rs²−(rs−es)²)/(4·rs·es), n₂=Rs/(2·rs·es), and radial component ξn₂ of nV, with ξ=(rs²+Rs²−es²)/(2·rs·Rs).

Tarazona's kernel for three directions is K=(3/2)(P−S₁+S₂−3Q), where S₁, S₂, P, Q are the sum, sum of squares, sum of pairwise products and product of their mutual cosines. When two directions coincide, these cosines are 1, cb, cb.
-/

open Real

namespace HardSphereDensityFunctionalsBulkFree

/-- In the uniform fluid, the sum of Rosenfeld's three terms divided by the number density equals fb = −ln(1−y) + 3y/(1−y) + 3y²/(2(1−y)²). -/
theorem rosenfeld_bulk_free_energy_per_particle (y fb p1 p2 p3 : ℝ) (hy : 0 < y) (hne : 1 - y ≠ 0) (hne1 : 2 * (1 - y) ^ 2 ≠ 0)
    (hne2 : (1 - y) ^ 2 ≠ 0)
    (efb : fb = (-log (1 - y)) + 3 * y / (1 - y) + 3 * y ^ 2 / (2 * (1 - y) ^ 2))
    (ep1 : p1 = -log (1 - y)) (ep2 : p2 = 1 / (1 - y)) (ep3 : p3 = 1 / (1 - y) ^ 2) :
    (3 * y / (4 * π) * p1 + (3 * y) ^ 2 / (4 * π) * p2 + (3 * y) ^ 3 / (24 * π) * p3) / (3 * y / (4 * π)) = fb := by
  subst ep3 ep2 ep1 efb
  field_simp
  ring

/-- For the shell, the derivative of the expression for n₃ with respect to the sphere radius Rs equals the expression for n₂. -/
theorem shell_n3_radius_derivative_eq_n2 (Rs rs es : ℝ) (hRs : 0 < Rs) (hrs : 0 < rs) (hes : 0 < es) :
    deriv (fun Rs ↦ (Rs ^ 2 - (rs - es) ^ 2) / (4 * rs * es)) Rs = Rs / (2 * rs * es) := by
  have hder : HasDerivAt (fun Rs ↦ (Rs ^ 2 - (rs - es) ^ 2) / (4 * rs * es)) _ Rs :=
    (((hasDerivAt_id' _).fun_pow 2).sub_const ((rs - es) ^ 2)).div_const (4 * rs * es)
  rw [hder.deriv]
  ring

/-- When two directions coincide and make cosine cb with the third, 1 + K = 1 for every cb; that is, Tarazona's kernel vanishes. -/
theorem tarazona_kernel_vanishes_for_coincident_directions (cb : ℝ) :
    1 + 3 / 2 * (1 * cb + cb * cb + cb * 1 - (1 + cb + cb) + (1 ^ 2 + cb ^ 2 + cb ^ 2) - 3 * 1 * cb * cb) = 1 := by
  ring

end HardSphereDensityFunctionalsBulkFree
